import Mathlib

/-!
# The three-point Laplacian on unequal and geometric grids

When a diffusion equation is solved on a nonuniform grid, the second derivative of a function u at a node x can be approximated by the three-point formula 2/(a + b) · [(u(x + b) − u(x))/b − (u(x) − u(x − a))/a]. Here a is the spacing to the left neighbour and b the spacing to the right neighbour. The formula is applied to the cube and the fourth power of the position, with x, a and b positive.

On a geometric grid, a is the length of the original cell to the left of a node, and the original cell to its right has length a·q⁴. Each original cell is divided into four subcells whose lengths grow by the factor q from one to the next, with q positive and q⁴ ≠ 1. The first subcell to the right of the node has length a·q⁴(q − 1)/(q⁴ − 1).
-/

open Real

namespace TheThreePointLaplacianOnUnequal

/-- For the cube of the position, the three-point formula at x gives exactly the second derivative at the point x + (b − a)/3. -/
theorem three_point_formula_of_cube_eq_second_derivative_at_shifted_point (x a b : ℝ) (hx : 0 < x) (ha : 0 < a) (hb : 0 < b) :
    2 / (a + b) * (((x + b) ^ 3 - x ^ 3) / b - (x ^ 3 - (x - a) ^ 3) / a) = 6 * (x + (b - a) / 3) := by
  field_simp
  ring

/-- For the fourth power of the position, the three-point formula at x equals the second derivative 12x² plus (b − a)/3 times the third derivative 24x plus (a² − ab + b²)/12 times the fourth derivative 24. -/
theorem three_point_formula_of_fourth_power_eq_second_derivative_add_error (x a b : ℝ) (hx : 0 < x) (ha : 0 < a) (hb : 0 < b) :
    2 / (a + b) * (((x + b) ^ 4 - x ^ 4) / b - (x ^ 4 - (x - a) ^ 4) / a) = 12 * x ^ 2 + (b - a) / 3 * 24 * x + (a ^ 2 - a * b + b ^ 2) / 12 * 24 := by
  field_simp
  ring

/-- The four subcells to the right of the node, starting with length a·q⁴(q − 1)/(q⁴ − 1) and growing by the factor q, have the total length a·q⁴ of their original cell. -/
theorem four_geometric_subcells_fill_right_cell (a q : ℝ) (ha : 0 < a) (hq : 0 < q) (hne : q ^ 4 - 1 ≠ 0) :
    a * q ^ 4 * (q - 1) / (q ^ 4 - 1) * (1 + q + q ^ 2 + q ^ 3) = a * q ^ 4 := by
  field_simp
  ring

end TheThreePointLaplacianOnUnequal
